import Mathlib

/-!
# Channel potential across a gate gap in a NAND string

A thin, depleted semiconductor film lies under two gates separated by a gap. The normal electric field vanishes at its back face, and an insulator of uniform capacitance per area Ci covers its front. The film has thickness tb, permittivity es and ionised acceptors; qN is the elementary charge times their density, a positive number. ps is the depth-averaged channel potential, curv its second derivative along the film, and us the potential acting through the insulator.

The gate-controlled potential us − qN·tb/Ci is constant under each gate and rises linearly by dV across the gap of length gap. The coordinate x runs from the middle of the gap towards the gate with the higher potential. lam is the electrostatic length, √(es·tb/Ci), and Fin is the derivative of the channel potential with respect to x inside the gap, which is minus the electric field along x.
-/

open Real

namespace ChannelPotentialAcrossAGateGap

/-- Gauss's law for a thin slice of the film, written as es·tb·curv + Ci·(us − ps) − qN·tb, is divided by the insulator capacitance per area. The result is the channel equation's left side minus its right side, with squared electrostatic length es·tb/Ci and gate-controlled potential us − qN·tb/Ci. -/
theorem slice_balance_div_capacitance_eq_channel_form (tb Ci es us ps qN curv : ℝ) (htb : 0 < tb) (hCi : 0 < Ci) (hes : 0 < es) (hus : 0 < us)
    (hps : 0 < ps) (hqN : 0 < qN) :
    (es * tb * curv + Ci * (us - ps) - qN * tb) / Ci = es * tb / Ci * curv - (ps - (us - qN * tb / Ci)) := by
  field_simp
  ring

/-- The closed form of the channel potential in the gap, a linear rise minus a hyperbolic sine term, has the derivative Fin = (dV/gap)·(1 − exp(−gap/(2·lam))·cosh(x/lam)) with respect to x. -/
theorem deriv_gap_potential_eq_potential_gradient (lam gap dV x Fin : ℝ) (hlam : 0 < lam) (hgap : 0 < gap) (hdV : 0 < dV)
    (eFin : Fin = dV / gap * (1 - exp ((-gap) / (2 * lam)) * cosh (x / lam))) :
    deriv (fun x ↦ dV * (1 / 2 + x / gap) - dV * lam / gap * exp ((-gap) / (2 * lam)) * sinh (x / lam)) x = Fin := by
  subst eFin
  have hder : HasDerivAt (fun x ↦ dV * (1 / 2 + x / gap) - dV * lam / gap * exp ((-gap) / (2 * lam)) * sinh (x / lam)) _ x :=
    ((((hasDerivAt_id' _).div_const gap).const_add (1 / 2)).const_mul dV).fun_sub (((hasDerivAt_id' _).div_const lam).sinh.const_mul (dV * lam / gap * exp ((-gap) / (2 * lam))))
  rw [hder.deriv]
  field_simp

end ChannelPotentialAcrossAGateGap
